import Mathlib

/-!
# Uptake of co-dosed Hf and Zr amides in atomic layer deposition

A Hf amide taking one surface site and a Zr amide taking two are dosed together at constant pressures. Sites start free and stay well mixed; each molecule carries one metal atom and adsorbs irreversibly. With free fraction vs, the uptake rates per initial site are a·vs for Hf and b·vs² for Zr.

Here y = 2b/a, tau is a times the time, and us = 1 − exp(−tau). The closed forms are vs = (1 − us)/(1 + y·us), the Hf coverage (molecules per initial site) As = ln(1 + y·us)/y, and its saturated value fs = ln(1 + y)/y.

Two saturated runs with equal site density and different Zr pressures deposit p1 and p3 Hf atoms and q1 and q3 Zr atoms per unit area. The number of sites per Zr molecule inferred from them is m = (p1 − p3)/(q3 − q1).
-/

open Real

namespace UptakeOfCoDosedHfAnd

/-- The closed form of the free fraction satisfies d(vs)/d(tau) = −vs·(1 + y·vs). -/
theorem free_fraction_satisfies_rate_equation (y tau us vs : ℝ) (hy : 0 < y) (htau : 0 < tau) (hne : 1 + y * us ≠ 0)
    (hne1 : 1 + y * (1 - exp (-tau)) ≠ 0) (eus : us = 1 - exp (-tau))
    (evs : vs = (1 - us) / (1 + y * us)) :
    deriv (fun tau ↦ (1 - (1 - exp (-tau))) / (1 + y * (1 - exp (-tau)))) tau = (-vs) * (1 + y * vs) := by
  subst evs eus
  have hder : HasDerivAt (fun tau ↦ (1 - (1 - exp (-tau))) / (1 + y * (1 - exp (-tau)))) _ tau :=
    (((hasDerivAt_id' _).fun_neg.exp.const_sub 1).const_sub 1).fun_div ((((hasDerivAt_id' _).fun_neg.exp.const_sub 1).const_mul y).const_add 1) hne1
  rw [hder.deriv]
  field_simp
  ring

/-- The closed form of the free fraction equals 1 at tau = 0. -/
theorem free_fraction_starts_at_one (y : ℝ) (hy : 0 < y) (hne : 1 + y * (1 - exp (-0)) ≠ 0) :
    (1 - (1 - exp (-0))) / (1 + y * (1 - exp (-0))) = 1 := by
  norm_num

/-- The reciprocal of the free fraction is (1 + y)·exp(tau) − y. -/
theorem reciprocal_free_fraction_eq (y tau us vs : ℝ) (hy : 0 < y) (htau : 0 < tau) (hne : 1 + y * us ≠ 0) (hne1 : vs ≠ 0)
    (eus : us = 1 - exp (-tau)) (evs : vs = (1 - us) / (1 + y * us)) :
    1 / vs = (1 + y) * exp tau - y := by
  subst evs eus
  simp only [Real.exp_add, Real.exp_sub, Real.exp_neg]
  field_simp
  ring

/-- The derivative of the Hf coverage ln(1 + y·us)/y with respect to the scaled time tau equals the free fraction vs. -/
theorem hf_uptake_rate_eq_free_fraction (y tau us vs : ℝ) (hy : 0 < y) (htau : 0 < tau) (hne : 1 + y * us ≠ 0)
    (eus : us = 1 - exp (-tau)) (evs : vs = (1 - us) / (1 + y * us)) :
    deriv (fun tau ↦ log (1 + y * (1 - exp (-tau))) / y) tau = vs := by
  subst evs eus
  have hder : HasDerivAt (fun tau ↦ log (1 + y * (1 - exp (-tau))) / y) _ tau :=
    (((((hasDerivAt_id' _).fun_neg.exp.const_sub 1).const_mul y).const_add 1).log (by positivity)).div_const y
  rw [hder.deriv]
  field_simp
  ring

/-- The Zr coverage given by the site balance, (1 − vs − As)/2, has the derivative y·vs²/2 with respect to the scaled time tau. -/
theorem zr_uptake_rate_quadratic_in_free_fraction (y tau us vs : ℝ) (hy : 0 < y) (htau : 0 < tau) (hne : 1 + y * us ≠ 0)
    (hne1 : 1 + y * (1 - exp (-tau)) ≠ 0) (eus : us = 1 - exp (-tau))
    (evs : vs = (1 - us) / (1 + y * us)) :
    deriv (fun tau ↦ (1 - (1 - (1 - exp (-tau))) / (1 + y * (1 - exp (-tau))) - log (1 + y * (1 - exp (-tau))) / y) / 2) tau = y * vs ^ 2 / 2 := by
  subst evs eus
  have hder : HasDerivAt (fun tau ↦ (1 - (1 - (1 - exp (-tau))) / (1 + y * (1 - exp (-tau))) - log (1 + y * (1 - exp (-tau))) / y) / 2) _ tau :=
    ((((((hasDerivAt_id' _).fun_neg.exp.const_sub 1).const_sub 1).fun_div ((((hasDerivAt_id' _).fun_neg.exp.const_sub 1).const_mul y).const_add 1) hne1).const_sub 1).fun_sub ((((((hasDerivAt_id' _).fun_neg.exp.const_sub 1).const_mul y).const_add 1).log hne1).div_const y)).div_const 2
  rw [hder.deriv]
  field_simp
  ring

/-- The derivative of the saturated Hf coverage fs with respect to y, multiplied by y, equals −(fs − 1/(1 + y)). -/
theorem saturated_hf_coverage_sensitivity_to_rate_ratio (y fs : ℝ) (hy : 0 < y) (efs : fs = log (1 + y) / y) :
    y * deriv (fun y ↦ log (1 + y) / y) y = -(fs - 1 / (1 + y)) := by
  subst efs
  have hder : HasDerivAt (fun y ↦ log (1 + y) / y) _ y :=
    (((hasDerivAt_id' _).const_add 1).log (by positivity)).fun_div (hasDerivAt_id' _) (by positivity)
  rw [hder.deriv]
  field_simp
  ring

/-- At fixed scaled time tau, the derivative of the Hf coverage As with respect to y, multiplied by y, equals us/(1 + y·us) − As. -/
theorem hf_coverage_sensitivity_to_rate_ratio (y tau us As : ℝ) (hy : 0 < y) (htau : 0 < tau) (hne : 1 + y * us ≠ 0)
    (eus : us = 1 - exp (-tau)) (eAs : As = log (1 + y * us) / y) :
    y * deriv (fun y ↦ log (1 + y * (1 - exp (-tau))) / y) y = us / (1 + y * us) - As := by
  subst eAs eus
  have hder : HasDerivAt (fun y ↦ log (1 + y * (1 - exp (-tau))) / y) _ y :=
    ((((hasDerivAt_id' _).mul_const (1 - exp (-tau))).const_add 1).log (by positivity)).fun_div (hasDerivAt_id' _) (by positivity)
  rw [hder.deriv]
  field_simp

/-- The inferred number m of sites per Zr molecule has the partial derivative m/(q3 − q1) with respect to the Zr deposit q1. -/
theorem sites_per_zr_derivative_wrt_q1 (p1 p3 q1 q3 : ℝ) (hp1 : 0 < p1) (hp3 : 0 < p3) (hq1 : 0 < q1) (hq3 : 0 < q3)
    (hne : q3 - q1 ≠ 0) :
    deriv (fun q1 ↦ (p1 - p3) / (q3 - q1)) q1 = (p1 - p3) / (q3 - q1) / (q3 - q1) := by
  have hder : HasDerivAt (fun q1 ↦ (p1 - p3) / (q3 - q1)) _ q1 :=
    (hasDerivAt_const _ (p1 - p3)).fun_div ((hasDerivAt_id' _).const_sub q3) hne
  rw [hder.deriv]
  field_simp
  ring

/-- The inferred number m of sites per Zr molecule has the partial derivative −m/(q3 − q1) with respect to the Zr deposit q3. -/
theorem sites_per_zr_derivative_wrt_q3 (p1 p3 q1 q3 : ℝ) (hp1 : 0 < p1) (hp3 : 0 < p3) (hq1 : 0 < q1) (hq3 : 0 < q3)
    (hne : q3 - q1 ≠ 0) :
    deriv (fun q3 ↦ (p1 - p3) / (q3 - q1)) q3 = (-((p1 - p3) / (q3 - q1))) / (q3 - q1) := by
  have hder : HasDerivAt (fun q3 ↦ (p1 - p3) / (q3 - q1)) _ q3 :=
    (hasDerivAt_const _ (p1 - p3)).fun_div ((hasDerivAt_id' _).sub_const q1) hne
  rw [hder.deriv]
  field_simp
  ring

end UptakeOfCoDosedHfAnd
